import Mathlib

/-!
# Back pressure of the gas expelled by a wafer bonding front

Two wafers of radius Rs bond from the centre. The front, at radius a = Vs·t at time t, advances at constant speed Vs and expels gas through the open gap of constant height Hs. The gas is Newtonian and incompressible, with viscosity ms. The flow is axisymmetric, without inertia or wall slip; the gap is thin and closes within a narrow zone. At radius r the overpressure, zero at the rim, is then Ks·Vs·a·log(Rs/r), with Ks = 12·ms/Hs² and log the natural logarithm. Its value at r = a is the back pressure pfs. The volume flow rate is 2π·a·Hs·Vs. At height z above the lower wall the radial velocity is us = (Vs·a/r)·gz, with gz = 6(z/Hs)(1−z/Hs). If the walls have slip length b, the velocity is instead the slip profile (z(Hs−z)+b·Hs)/(2·ms) times minus the radial pressure gradient.
-/

open Real

namespace BackPressureOfTheGasExpelled

/-- The derivative of the back pressure 12·ms·Vs·a·log(Rs/a)/Hs² with respect to the front radius a is Ks·Vs·(log(Rs/a) − 1). -/
theorem back_pressure_derivative_in_front_radius (a Rs Hs Vs ms Ks : ℝ) (ha : 0 < a) (hRs : 0 < Rs) (hHs : 0 < Hs) (hVs : 0 < Vs)
    (hms : 0 < ms) (eKs : Ks = 12 * ms / Hs ^ 2) :
    deriv (fun a ↦ 12 * ms * Vs * a * log (Rs / a) / Hs ^ 2) a = Ks * Vs * (log (Rs / a) - 1) := by
  subst eKs
  have hder : HasDerivAt (fun a ↦ 12 * ms * Vs * a * log (Rs / a) / Hs ^ 2) _ a :=
    (((hasDerivAt_id' _).const_mul (12 * ms * Vs)).fun_mul (((hasDerivAt_const _ Rs).fun_div (hasDerivAt_id' _) (by positivity)).log (by positivity))).div_const (Hs ^ 2)
  rw [hder.deriv]
  field_simp
  ring

/-- At a fixed radius r, the overpressure with a = Vs·t has the constant time derivative 12·ms·Vs²·log(Rs/r)/Hs². -/
theorem overpressure_time_derivative_at_fixed_radius (r t Rs Hs Vs ms : ℝ) (hr : 0 < r) (ht : 0 < t) (hRs : 0 < Rs) (hHs : 0 < Hs)
    (hVs : 0 < Vs) (hms : 0 < ms) :
    deriv (fun t ↦ 12 * ms / Hs ^ 2 * Vs * (Vs * t) * log (Rs / r)) t = 12 * ms * Vs ^ 2 * log (Rs / r) / Hs ^ 2 := by
  have hder : HasDerivAt (fun t ↦ 12 * ms / Hs ^ 2 * Vs * (Vs * t) * log (Rs / r)) _ t :=
    (((hasDerivAt_id' _).const_mul Vs).const_mul (12 * ms / Hs ^ 2 * Vs)).mul_const (log (Rs / r))
  rw [hder.deriv]
  ring

/-- The back pressure times the volume flow rate, which is the power spent on driving the gas, equals 24π·ms·Vs²·a²·log(Rs/a)/Hs. -/
theorem power_as_back_pressure_times_flow_rate (a Rs Hs Vs ms pfs : ℝ) (ha : 0 < a) (hRs : 0 < Rs) (hHs : 0 < Hs) (hVs : 0 < Vs)
    (hms : 0 < ms) (epfs : pfs = 12 * ms * Vs * a * log (Rs / a) / Hs ^ 2) :
    pfs * 2 * π * a * Hs * Vs = 24 * π * ms * Vs ^ 2 * a ^ 2 * log (Rs / a) / Hs := by
  subst epfs
  field_simp
  ring

/-- For the no-slip velocity us, the radial acceleration of the gas, Vs·∂us/∂a + us·∂us/∂r, equals Vs²·(gz/r − a²·gz²/r³). -/
theorem gas_acceleration_in_no_slip_flow (r a z Hs Vs gz us : ℝ) (hr : 0 < r) (ha : 0 < a) (hz : 0 < z) (hHs : 0 < Hs)
    (hVs : 0 < Vs) (egz : gz = 6 * (z / Hs) * (1 - z / Hs))
    (eus : us = Vs * a / r * 6 * (z / Hs) * (1 - z / Hs)) :
    Vs * deriv (fun a ↦ Vs * a / r * 6 * (z / Hs) * (1 - z / Hs)) a + us * deriv (fun r ↦ Vs * a / r * 6 * (z / Hs) * (1 - z / Hs)) r = Vs ^ 2 * (gz / r - a ^ 2 * gz ^ 2 / r ^ 3) := by
  subst eus egz
  have hder1 : HasDerivAt (fun a ↦ Vs * a / r * 6 * (z / Hs) * (1 - z / Hs)) _ a :=
    (((((hasDerivAt_id' _).const_mul Vs).div_const r).mul_const 6).mul_const (z / Hs)).mul_const (1 - z / Hs)
  have hder2 : HasDerivAt (fun r ↦ Vs * a / r * 6 * (z / Hs) * (1 - z / Hs)) _ r :=
    ((((hasDerivAt_const _ (Vs * a)).fun_div (hasDerivAt_id' _) (by positivity)).mul_const 6).mul_const (z / Hs)).mul_const (1 - z / Hs)
  rw [hder1.deriv, hder2.deriv]
  ring

/-- At the lower wall, z = 0, the slip profile equals b times its derivative with respect to z. -/
theorem slip_profile_meets_slip_condition_at_lower_wall (b Hs ms : ℝ) (hb : 0 < b) (hHs : 0 < Hs) (hms : 0 < ms) :
    (0 * (Hs - 0) + b * Hs) / (2 * ms) = b * deriv (fun z ↦ (z * (Hs - z) + b * Hs) / (2 * ms)) 0 := by
  have hder : HasDerivAt (fun z ↦ (z * (Hs - z) + b * Hs) / (2 * ms)) _ 0 :=
    (((hasDerivAt_id' _).fun_mul ((hasDerivAt_id' _).const_sub Hs)).add_const (b * Hs)).div_const (2 * ms)
  rw [hder.deriv]
  ring

/-- At the upper wall, z = Hs, the slip profile equals −b times its derivative with respect to z, that is, b times its derivative along the normal pointing into the gas. -/
theorem slip_profile_meets_slip_condition_at_upper_wall (b Hs ms : ℝ) (hb : 0 < b) (hHs : 0 < Hs) (hms : 0 < ms) :
    (Hs * (Hs - Hs) + b * Hs) / (2 * ms) = (-b) * deriv (fun z ↦ (z * (Hs - z) + b * Hs) / (2 * ms)) Hs := by
  have hder : HasDerivAt (fun z ↦ (z * (Hs - z) + b * Hs) / (2 * ms)) _ Hs :=
    (((hasDerivAt_id' _).fun_mul ((hasDerivAt_id' _).const_sub Hs)).add_const (b * Hs)).div_const (2 * ms)
  rw [hder.deriv]
  ring

end BackPressureOfTheGasExpelled
